import Mathlib

/-!
# Locating an oxide trap in an nMOSFET by forward and reverse drain bias

An electron trap lies at depth x from the channel in the charge-free oxide (thickness t) of a uniform, gradual-channel nMOSFET at fixed gate voltage. Channel electrons obey Boltzmann statistics, the trap level follows the local potential, and the mean capture and emission times τc, τe obey detailed balance.

Here xs = x/t, and gs = U/φt, with gate overdrive U and φt = kT/q. The fractional loss of channel charge beside the trap under drain bias V_D is z. The values of ln(τc/τe) at zero, forward and reverse bias are l0, lF and lR. They are measured independently from Ns dwell times per state, each with leading-order variance 2/Ns. The summed rise S = lF + lR − 2·l0 gives the apparent relative depth S·φt/V_D, which tends to (1 + xs·gs)/(gs + 1) at small bias.
-/

open Real

namespace LocatingAnOxideTrapInAn

/-- In units of kT, the fall of the quasi-Fermi level, gs·z − ln(1 − z), minus the fall of the trap level, (1 − xs)·gs·z, equals xs·gs·z − ln(1 − z), the expression for the rise of ln(τc/τe). -/
theorem log_time_ratio_rise_from_level_shifts (gs xs z : ℝ) (hgs : 0 < gs) (hxs : 0 < xs) (hz : 0 < z) :
    gs * z - log (1 - z) - (1 - xs) * gs * z = xs * gs * z - log (1 - z) := by
  ring

/-- The small-bias apparent relative depth equals the true relative depth xs plus the offset (1 − xs)/(gs + 1). -/
theorem apparent_depth_eq_true_depth_plus_offset (gs xs : ℝ) (hgs : 0 < gs) (hxs : 0 < xs) :
    (1 + xs * gs) / (gs + 1) = xs + (1 - xs) / (gs + 1) := by
  field_simp
  ring

/-- The derivative of the small-bias apparent relative depth with respect to the reduced overdrive gs is −(1 − xs) at gs = 0. -/
theorem apparent_depth_slope_at_zero_overdrive (xs : ℝ) (hxs : 0 < xs) :
    deriv (fun gs ↦ (1 + xs * gs) / (gs + 1)) 0 = -(1 - xs) := by
  have hder : HasDerivAt (fun gs ↦ (1 + xs * gs) / (gs + 1)) _ 0 :=
    (((hasDerivAt_id' _).const_mul xs).const_add 1).fun_div ((hasDerivAt_id' _).add_const 1) (by positivity)
  rw [hder.deriv]
  ring

/-- Subtracting (1 − ξe)/gs from the small-bias apparent relative depth ξe = (1 + xs·gs)/(gs + 1) gives the true relative depth xs. -/
theorem true_depth_recovered_from_apparent_depth (gs xs : ℝ) (hgs : 0 < gs) (hxs : 0 < xs) :
    (1 + xs * gs) / (gs + 1) - (1 - (1 + xs * gs) / (gs + 1)) / gs = xs := by
  field_simp
  ring

/-- At the relative depth xs = 1/(gs + 2), the offset (1 − xs)/(gs + 1) equals that depth. -/
theorem offset_equals_true_depth_at_crossover (gs : ℝ) (hgs : 0 < gs) :
    (1 - 1 / (gs + 2)) / (gs + 1) = 1 / (gs + 2) := by
  field_simp
  ring

/-- The error-propagation sum for S = lF + lR − 2·l0, its squared partial derivatives with respect to lF, lR and l0 each weighted by the variance 2/Ns, equals 12/Ns. -/
theorem propagated_variance_of_summed_rise (Ns l0 lF lR : ℝ) (hNs : 0 < Ns) :
    ((deriv (fun lF ↦ lF + lR - 2 * l0) lF) ^ 2 + (deriv (fun lR ↦ lF + lR - 2 * l0) lR) ^ 2 + (deriv (fun l0 ↦ lF + lR - 2 * l0) l0) ^ 2) * 2 / Ns = 12 / Ns := by
  have hder1 : HasDerivAt (fun lF ↦ lF + lR - 2 * l0) _ lF :=
    ((hasDerivAt_id' _).add_const lR).sub_const (2 * l0)
  have hder2 : HasDerivAt (fun lR ↦ lF + lR - 2 * l0) _ lR :=
    ((hasDerivAt_id' _).const_add lF).sub_const (2 * l0)
  have hder3 : HasDerivAt (fun l0 ↦ lF + lR - 2 * l0) _ l0 :=
    ((hasDerivAt_id' _).const_mul 2).const_sub (lF + lR)
  rw [hder1.deriv, hder2.deriv, hder3.deriv]
  ring

end LocatingAnOxideTrapInAn
